import Mathlib

/-!
# Charge hops, threshold variance and front growth in arrays of metallic islands

Identical metallic islands lie on a gate oxide between a left electrode at potential Vs and a grounded right electrode. Each island has capacitance Cs to the grounded gate; coupling between islands is neglected. Carriers have charge q. Before a hop, islands i and j hold the charges Qi and Qj, offset charges included, so their potentials are Qi/Cs and Qj/Cs.

A chain has n islands with independent offset charges, uniform over one period q. Its threshold voltage for steady current is measured in units of q/Cs.

In a two-dimensional array, charge advances as a front. For three rows closed into a ring, h1, h2, h3 are the distances reached by the front, and a1 = h2 − h1, a2 = h3 − h2, a3 = h1 − h3. K1, K2, K3 are the discrete forms of the squared front slope, with K1 = (a1² + a1·a3 + a3²)/3 and K2, K3 following cyclically.
-/

open Real

namespace ChargeHopsThresholdVarianceAndFront

/-- When a charge q hops from island i to island j, the charging energy of the two islands falls by q times the potential difference between i and j before the hop, less q/Cs. -/
theorem energy_released_by_hop_between_islands (Qi Qj q Cs : ℝ) (hQi : 0 < Qi) (hQj : 0 < Qj) (hq : 0 < q) (hCs : 0 < Cs) :
    (Qi ^ 2 + Qj ^ 2 - (Qi - q) ^ 2 - (Qj + q) ^ 2) / (2 * Cs) = q * (Qi / Cs - Qj / Cs - q / Cs) := by
  ring

/-- When a charge q enters island i from the left electrode, the work q·Vs minus the rise in charging energy equals q times the electrode potential less the island's prior potential and q/(2Cs). -/
theorem energy_released_by_entry_from_left_electrode (Qi q Cs Vs : ℝ) (hQi : 0 < Qi) (hq : 0 < q) (hCs : 0 < Cs) (hVs : 0 < Vs) :
    q * Vs + (Qi ^ 2 - (Qi + q) ^ 2) / (2 * Cs) = q * (Vs - Qi / Cs - q / (2 * Cs)) := by
  ring

/-- When a charge q leaves island i for the grounded electrode, the charging energy falls by q times the island's prior potential less q/(2Cs). -/
theorem energy_released_by_exit_to_grounded_electrode (Qi q Cs : ℝ) (hQi : 0 < Qi) (hq : 0 < q) (hCs : 0 < Cs) :
    (Qi ^ 2 - (Qi - q) ^ 2) / (2 * Cs) = q * (Qi / Cs - q / (2 * Cs)) := by
  ring

/-- The variance and covariance terms of the threshold of a chain of n islands, in units of (q/Cs)², add up to n/12. -/
theorem chain_threshold_variance_terms_sum (n : ℝ) (hn : 0 < n) :
    1 / 12 + (n - 1) / 4 - 2 * (n - 2) / 12 - 2 / 12 = n / 12 := by
  ring

/-- On a ring of three rows, multiplying each discrete squared slope by the difference of the two height steps that meet at its row and adding the products gives zero. -/
theorem slope_nonlinearity_sum_vanishes_on_three_row_ring (h1 h2 h3 a1 a3 K1 a2 K2 K3 : ℝ) (ea1 : a1 = h2 - h1) (ea3 : a3 = h1 - h3)
    (eK1 : K1 = (a1 ^ 2 + a1 * a3 + a3 ^ 2) / 3) (ea2 : a2 = h3 - h2)
    (eK2 : K2 = (a2 ^ 2 + a2 * a1 + a1 ^ 2) / 3) (eK3 : K3 = (a3 ^ 2 + a3 * a2 + a2 ^ 2) / 3) :
    K1 * (a1 - a3) + K2 * (a2 - a1) + K3 * (a3 - a2) = 0 := by
  subst eK3 eK2 ea2 eK1 ea3 ea1
  ring

end ChargeHopsThresholdVarianceAndFront
